import Mathlib

/-!
# Copper balance of a resputtered aluminium-copper film

An aluminium-copper film grows from vapour while r ions strike per arriving metal atom. Every arriving atom sticks; no ions are incorporated. A mixed surface layer with a fixed number of atoms has atomic copper fraction x. Each ion permanently removes YA·x copper and YB·(1 − x) aluminium atoms, with constant yields YA and YB. The excess, g = 1 − r·(YA·x + YB·(1 − x)) atoms per arriving atom, is buried with composition x.

The vapour's copper fraction is a, or ap = p/(1 + p), where p is its copper-to-aluminium atomic ratio. The steady state requires f(x) = x + r·(YA − YB)·x·(1 − x) − a to vanish. The film grows for r below rcs = ap/YA + (1 − ap)/YB. The fraction xws = ap·YB/(ap·YB + (1 − ap)·YA) results from wrongly assuming that the emitted atoms have the vapour's composition.
-/

open Real

namespace CopperBalanceOfAResputteredAluminium

/-- Per arriving atom, the buried copper g·x minus the copper supply left after emission, a − r·YA·x, equals f(x) = x + r·(YA − YB)·x·(1 − x) − a. -/
theorem net_copper_loss_of_surface_layer (x a r YA YB : ℝ) (hx : 0 < x) (ha : 0 < a) (hr : 0 < r) (hYA : 0 < YA) (hYB : 0 < YB) :
    x * (1 - r * (YA * x + YB * (1 - x))) - (a - r * YA * x) = x + r * (YA - YB) * x * (1 - x) - a := by
  ring

/-- For vapour with copper fraction ap, the balance function f evaluated at the stoichiometric-emission fraction xws equals (r − rcs)·(YA − YB)·xws·(1 − xws). -/
theorem copper_balance_residual_for_stoichiometric_emission (r YA YB p ap rcs xws : ℝ) (hr : 0 < r) (hYA : 0 < YA) (hYB : 0 < YB) (hp : 0 < p)
    (hne : ap * YB + (1 - ap) * YA ≠ 0) (eap : ap = p / (1 + p))
    (ercs : rcs = ap / YA + (1 - ap) / YB) (exws : xws = ap * YB / (ap * YB + (1 - ap) * YA)) :
    xws + r * (YA - YB) * xws * (1 - xws) - ap = (r - rcs) * (YA - YB) * xws * (1 - xws) := by
  subst exws ercs eap
  grind

end CopperBalanceOfAResputteredAluminium
